import Mathlib

/-!
# Sensitivities of the equalisation time of two SRAM bitlines

Two SRAM bitlines are each treated as one node with capacitance Cs to ground and none to the other line. During precharge each is tied to an ideal supply through a constant resistance Ra, and the two are joined by a constant equaliser resistance Rb. By Kirchhoff's current law their voltage difference decays exponentially with time constant τ = Cs/(1/Ra + 2/Rb). An initial difference Da therefore falls to a residue da, with 0 < da < Da, in the equalisation time τ·L, where L = log(Da/da) and log is the natural logarithm. The theorems take these expressions for τ and L as given. The comments write r = 2·Ra/Rb for the resistance ratio. All five quantities Cs, Ra, Rb, Da and da are positive.
-/

open Real

namespace SensitivitiesOfTheEqualisationTimeOf

/-- The time constant τ of the voltage difference, divided by the precharge time constant Ra·Cs, equals 1/(1 + r). -/
theorem time_constant_over_precharge_rc (Cs Ra Rb : ℝ) (hCs : 0 < Cs) (hRa : 0 < Ra) (hRb : 0 < Rb) :
    Cs / (1 / Ra + 2 / Rb) / (Ra * Cs) = 1 / (1 + 2 * Ra / Rb) := by
  field_simp

/-- At fixed Cs and Rb, the logarithmic sensitivity of τ to the precharge resistance, Ra·∂(log τ)/∂Ra, equals 1/(1 + r). -/
theorem time_constant_sensitivity_to_precharge_resistance (Cs Ra Rb : ℝ) (hCs : 0 < Cs) (hRa : 0 < Ra) (hRb : 0 < Rb) :
    Ra * deriv (fun Ra ↦ log (Cs / (1 / Ra + 2 / Rb))) Ra = 1 / (1 + 2 * Ra / Rb) := by
  have hder : HasDerivAt (fun Ra ↦ log (Cs / (1 / Ra + 2 / Rb))) _ Ra :=
    ((hasDerivAt_const _ Cs).fun_div (((hasDerivAt_const _ 1).fun_div (hasDerivAt_id' _) (by positivity)).add_const (2 / Rb)) (by positivity)).log (by positivity)
  rw [hder.deriv]
  field_simp
  ring

/-- At fixed Cs and Ra, the logarithmic sensitivity of τ to the equaliser resistance, Rb·∂(log τ)/∂Rb, equals r/(1 + r). -/
theorem time_constant_sensitivity_to_equaliser_resistance (Cs Ra Rb : ℝ) (hCs : 0 < Cs) (hRa : 0 < Ra) (hRb : 0 < Rb) :
    Rb * deriv (fun Rb ↦ log (Cs / (1 / Ra + 2 / Rb))) Rb = 2 * Ra / Rb / (1 + 2 * Ra / Rb) := by
  have hder : HasDerivAt (fun Rb ↦ log (Cs / (1 / Ra + 2 / Rb))) _ Rb :=
    ((hasDerivAt_const _ Cs).fun_div (((hasDerivAt_const _ 2).fun_div (hasDerivAt_id' _) (by positivity)).const_add (1 / Ra)) (by positivity)).log (by positivity)
  rw [hder.deriv]
  field_simp
  ring

/-- At fixed Da and for L ≠ 0, the factor L = log(Da/da) of the equalisation time has relative sensitivity (da/L)·∂L/∂da = −1/L to the residue da. -/
theorem log_factor_sensitivity_to_residue (Da da : ℝ) (hDa : 0 < Da) (hda : 0 < da) (hne : log (Da / da) ≠ 0) :
    da * deriv (fun da ↦ log (Da / da)) da / log (Da / da) = (-1) / log (Da / da) := by
  have hder : HasDerivAt (fun da ↦ log (Da / da)) _ da :=
    ((hasDerivAt_const _ Da).fun_div (hasDerivAt_id' _) (by positivity)).log (by positivity)
  rw [hder.deriv]
  field_simp
  ring

end SensitivitiesOfTheEqualisationTimeOf
